import Mathlib

/-!
# RC supply clamp: ramp response and first-order error propagation

In an RC supply clamp, a pull-up transistor conducts when the resistor voltage u exceeds a threshold V_T. R and C are constant, their junction is unloaded, and C starts discharged. The supply rises linearly from 0 to Vd in time tr; t is time, and ta is the time constant τ = RC. The peak voltage is u_max = Vd·g(tr/τ), where g(x) = (1−exp(−x))/x. Define s(x) = −d(ln g)/d(ln x).

τ and V_T are inferred from two measured ramp times T_a, T_b at which u just reaches V_T, with relative errors ea, eb and error-free voltages. Here sa = s(T_a/τ), sb = s(T_b/τ), sq = s(tr/τ) and La = ln(Vd/V_T). The resulting first-order errors are taken as given: δlnτ = (sb·eb−sa·ea)/(sb−sa) and δlnV_T = sa·sb·(eb−ea)/(sb−sa).
-/

open Real

namespace RcSupplyClampRampResponseAnd

/-- For t > 0, the function u(t) = Vd·(τ/tr)·(1 − exp(−t/τ)) satisfies du/dt + u/τ = Vd/tr, the circuit equation during the linear supply ramp. -/
theorem ramp_response_satisfies_rc_equation (t ta tr Vd : ℝ) (ht : 0 < t) (hta : 0 < ta) (htr : 0 < tr) (hVd : 0 < Vd) :
    deriv (fun t ↦ Vd * ta / tr * (1 - exp ((-t) / ta))) t + Vd / tr * (1 - exp ((-t) / ta)) = Vd / tr := by
  have hder : HasDerivAt (fun t ↦ Vd * ta / tr * (1 - exp ((-t) / ta))) _ t :=
    (((hasDerivAt_id' _).fun_neg.div_const ta).exp.const_sub 1).const_mul (Vd * ta / tr)
  rw [hder.deriv]
  field_simp
  ring

/-- For sa ≠ sb, the first-order relative error sq·δlnτ − δlnV_T of the ratio u_max/V_T equals [sa·(sb − sq)·ea + sb·(sq − sa)·eb]/(sb − sa). -/
theorem peak_to_threshold_ratio_error_in_reading_errors (sa sb sq ea eb : ℝ) (hsa : 0 < sa) (hsb : 0 < sb) (hsq : 0 < sq) (hne : sb - sa ≠ 0) :
    sq * (sb * eb - sa * ea) / (sb - sa) - sa * sb * (eb - ea) / (sb - sa) = (sa * (sb - sq) * ea + sb * (sq - sa) * eb) / (sb - sa) := by
  ring

/-- For sa ≠ sb and La > 0, the first-order relative error δlnτ − δlnV_T/La of the pull-up conduction time τ·La after an abrupt connection equals [sb·(1 − sa/La)·eb − sa·(1 − sb/La)·ea]/(sb − sa). -/
theorem conduction_time_error_in_reading_errors (sa sb La ea eb : ℝ) (hsa : 0 < sa) (hsb : 0 < sb) (hLa : 0 < La) (hne : sb - sa ≠ 0)
    (hne1 : (sb - sa) * La ≠ 0) :
    (sb * eb - sa * ea) / (sb - sa) - sa * sb * (eb - ea) / ((sb - sa) * La) = (sb * (1 - sa / La) * eb - sa * (1 - sb / La) * ea) / (sb - sa) := by
  field_simp
  ring

end RcSupplyClampRampResponseAnd
